import Mathlib

/-!
# Comb line shifts and fixed points of a mode-locked laser

A mode-locked laser emits a comb of lines. A laser parameter X > 0 changes the round-trip group delay T = t0 + t1·X and the carrier-envelope phase slip per turn p0 + p1·X, both taken as linear with positive coefficients. The repetition rate is fr = 1/T, the offset frequency is f0 = (p0 + p1·X)/(2πT), and the line with label n > 0 has frequency nuL = n·fr + f0. The label nfx is minus the X-derivative of the offset frequency divided by that of the repetition rate.

For a change of path length, Lx is the length of the closed path, w the angular carrier frequency, and a and b the inverse phase and group velocities, averaged over the path. The line with k wavelengths on the path has frequency nuS = (2πk + w·Lx·(b − a))/(2π·Lx·b).
-/

open Real

namespace CombLineShiftsAndFixedPoints

/-- At fixed label n, the derivative of the line frequency with respect to X is the slip coefficient p1 minus 2π·nuL times the delay coefficient t1, all divided by 2πT. -/
theorem deriv_line_frequency_eq_slip_and_delay_terms (X t0 t1 p0 p1 n f0 fr nuL : ℝ) (hX : 0 < X) (ht0 : 0 < t0) (ht1 : 0 < t1) (hp0 : 0 < p0)
    (hp1 : 0 < p1) (hn : 0 < n) (ef0 : f0 = (p0 + p1 * X) / (2 * π * (t0 + t1 * X)))
    (efr : fr = 1 / (t0 + t1 * X)) (enuL : nuL = n * fr + f0) :
    deriv (fun X ↦ n * (1 / (t0 + t1 * X)) + (p0 + p1 * X) / (2 * π * (t0 + t1 * X))) X = (p1 - 2 * π * nuL * t1) / (2 * π * (t0 + t1 * X)) := by
  subst enuL efr ef0
  have hder : HasDerivAt (fun X ↦ n * (1 / (t0 + t1 * X)) + (p0 + p1 * X) / (2 * π * (t0 + t1 * X))) _ X :=
    (((hasDerivAt_const _ 1).fun_div (((hasDerivAt_id' _).const_mul t1).const_add t0) (by positivity)).const_mul n).fun_add ((((hasDerivAt_id' _).const_mul p1).const_add p0).fun_div ((((hasDerivAt_id' _).const_mul t1).const_add t0).const_mul (2 * π)) (by positivity))
  rw [hder.deriv]
  field_simp
  ring

/-- If the repetition rate has a nonzero derivative with respect to X, the derivative of the frequency of line n is that derivative times n − nfx. -/
theorem deriv_line_frequency_eq_deriv_rep_rate_mul_label_distance (X t0 t1 p0 p1 n nfx : ℝ) (hX : 0 < X) (ht0 : 0 < t0) (ht1 : 0 < t1) (hp0 : 0 < p0)
    (hp1 : 0 < p1) (hn : 0 < n) (hne : deriv (fun X ↦ 1 / (t0 + t1 * X)) X ≠ 0)
    (enfx : nfx = (-deriv (fun X ↦ (p0 + p1 * X) / (2 * π * (t0 + t1 * X))) X) / deriv (fun X ↦ 1 / (t0 + t1 * X)) X) :
    deriv (fun X ↦ n * (1 / (t0 + t1 * X)) + (p0 + p1 * X) / (2 * π * (t0 + t1 * X))) X = deriv (fun X ↦ 1 / (t0 + t1 * X)) X * (n - nfx) := by
  subst enfx
  have hder1 : HasDerivAt (fun X ↦ n * (1 / (t0 + t1 * X)) + (p0 + p1 * X) / (2 * π * (t0 + t1 * X))) _ X :=
    (((hasDerivAt_const _ 1).fun_div (((hasDerivAt_id' _).const_mul t1).const_add t0) (by positivity)).const_mul n).fun_add ((((hasDerivAt_id' _).const_mul p1).const_add p0).fun_div ((((hasDerivAt_id' _).const_mul t1).const_add t0).const_mul (2 * π)) (by positivity))
  have hder2 : HasDerivAt (fun X ↦ 1 / (t0 + t1 * X)) _ X :=
    (hasDerivAt_const _ 1).fun_div (((hasDerivAt_id' _).const_mul t1).const_add t0) (by positivity)
  have hder3 : HasDerivAt (fun X ↦ (p0 + p1 * X) / (2 * π * (t0 + t1 * X))) _ X :=
    (((hasDerivAt_id' _).const_mul p1).const_add p0).fun_div ((((hasDerivAt_id' _).const_mul t1).const_add t0).const_mul (2 * π)) (by positivity)
  rw [hder1.deriv, hder2.deriv, hder3.deriv]
  grind

/-- With k, the carrier frequency and both velocities held constant, the derivative of the line frequency with respect to path length is −1/Lx times the distance of nuS from the frequency w(1 − a/b)/(2π). -/
theorem deriv_line_frequency_wrt_path_length (Lx w a b k nuS : ℝ) (hLx : 0 < Lx) (hw : 0 < w) (ha : 0 < a) (hb : 0 < b) (hk : 0 < k)
    (enuS : nuS = (2 * π * k + w * Lx * (b - a)) / (2 * π * Lx * b)) :
    deriv (fun Lx ↦ (2 * π * k + w * Lx * (b - a)) / (2 * π * Lx * b)) Lx = (-(nuS - w * (1 - a / b) / (2 * π))) / Lx := by
  subst enuS
  have hder : HasDerivAt (fun Lx ↦ (2 * π * k + w * Lx * (b - a)) / (2 * π * Lx * b)) _ Lx :=
    ((((hasDerivAt_id' _).const_mul w).mul_const (b - a)).const_add (2 * π * k)).fun_div (((hasDerivAt_id' _).const_mul (2 * π)).mul_const b) (by positivity)
  rw [hder.deriv]
  field_simp
  ring

end CombLineShiftsAndFixedPoints
